import Mathlib

/-!
# Charge sharing, thermal noise and level errors in multilevel DRAM sensing

A DRAM cell with linear storage capacitance cs holds one of M equally spaced, equally likely levels. It is read by charge sharing with a bitline of linear capacitance cb. The sensed voltage, carrying zero-mean Gaussian error, is compared with midpoint references. Thermal charge fluctuations follow the Boltzmann distribution; th is kB·T.

In the charge-sharing theorem, uu is the cell voltage and vp the bitline precharge voltage. In the margin theorem, uu is the full-scale bitline span and mm is M − 2. In the energy theorems, y is a charge fluctuation, and vp is the source voltage or the capacitors' common initial voltage. In the error-probability theorem, mm is M itself, and qq is the Gaussian tail probability that the error exceeds the margin, half the level spacing, in one given direction. All variables are real, and all except y are assumed positive.
-/

open Real

namespace ChargeSharingThermalNoiseAndLevel

/-- The voltage after charge sharing, total charge over total capacitance, equals the precharge voltage vp plus the transfer ratio cs/(cs + cb) times the difference between the cell voltage uu and vp. -/
theorem shared_voltage_eq_precharge_add_transfer_ratio_mul_difference (cs cb uu vp : ℝ) (hcs : 0 < cs) (hcb : 0 < cb) (huu : 0 < uu) (hvp : 0 < vp) :
    (cs * uu + cb * vp) / (cs + cb) = vp + cs / (cs + cb) * (uu - vp) := by
  field_simp
  ring

/-- At fixed bitline span uu, doubling the number of levels M = mm + 2 > 2 multiplies the nominal margin uu/(2(M − 1)) by (M − 1)/(2M − 1). -/
theorem margin_ratio_on_doubling_levels (uu mm : ℝ) (huu : 0 < uu) (hmm : 0 < mm) (hne : uu / (2 * (mm + 2 - 1)) ≠ 0)
    (hne1 : 2 * (2 * (mm + 2) - 1) ≠ 0) (hne2 : 2 * (mm + 2 - 1) ≠ 0)
    (hne3 : 2 * (mm + 2) - 1 ≠ 0) :
    uu / (2 * (2 * (mm + 2) - 1)) / (uu / (2 * (mm + 2 - 1))) = (mm + 2 - 1) / (2 * (mm + 2) - 1) := by
  field_simp

/-- When the charge on a capacitance cs connected to a source of voltage vp departs by y from cs·vp, the change in capacitor energy minus the work vp·y done by the source is y²/(2·cs). -/
theorem capacitor_and_source_energy_change_quadratic (cs vp y : ℝ) (hcs : 0 < cs) (hvp : 0 < vp) :
    (cs * vp + y) ^ 2 / (2 * cs) - (cs * vp) ^ 2 / (2 * cs) - vp * y = y ^ 2 / (2 * cs) := by
  field_simp
  ring

/-- Moving a charge y from the cell to the bitline, both initially at voltage vp, changes their total stored energy by y²(cs + cb)/(2·cs·cb). -/
theorem charge_transfer_energy_change_quadratic (cs cb vp y : ℝ) (hcs : 0 < cs) (hcb : 0 < cb) (hvp : 0 < vp) :
    (cs * vp - y) ^ 2 / (2 * cs) + (cb * vp + y) ^ 2 / (2 * cb) - (cs + cb) * vp ^ 2 / 2 = y ^ 2 * (cs + cb) / (2 * cs * cb) := by
  field_simp
  ring

/-- Averaging the error probability qq of each of the two end levels and 2·qq of each of the mm − 2 inner levels, with equal weights 1/mm, gives 2(1 − 1/mm)·qq. -/
theorem error_probability_averaged_over_levels (qq mm : ℝ) (hqq : 0 < qq) (hmm : 0 < mm) :
    (2 * qq + (mm - 2) * 2 * qq) / mm = 2 * (1 - 1 / mm) * qq := by
  field_simp
  ring

end ChargeSharingThermalNoiseAndLevel
